import Mathlib

/-!
# Stitching mismatch between electron-beam writing fields

An electron beam writes a pattern in square deflection fields of side f, whose centres lie exactly on a square grid of pitch f. A design point at the position s = (x, y) from its field centre is displaced by ((1 + g)R(q) − I)s + k|s|²s, the same function in every field. Here g is the gain error, R(q) the counterclockwise rotation by the angle q in radians, I the unit matrix and k the coefficient of the cubic radial distortion. The linearised displacement is (gx − qy, qx + gy) + k|s|²s.

A mismatch is the difference between the positions at which two fields write the same design point. Nx and Tx are its x and y components for left minus right field on their common edge, at height y. dgx and dgy are its x and y components for lower left minus upper right field at a common corner, with the linearised displacement.
-/

open Real

namespace StitchingMismatchBetweenElectronBeamWriting

/-- The mismatch normal to the common edge of a left and a right field is f((1 + g) cos q − 1) + kf(f²/4 + y²) at height y. -/
theorem normal_mismatch_on_left_right_edge (y g q k f Nx : ℝ) (hf : 0 < f)
    (eNx : Nx = ((1 + g) * cos q - 1) * (f / 2) - (1 + g) * sin q * y + k * ((f / 2) ^ 2 + y ^ 2) * (f / 2) - (((1 + g) * cos q - 1) * ((-f) / 2) - (1 + g) * sin q * y + k * (((-f) / 2) ^ 2 + y ^ 2) * ((-f) / 2))) :
    Nx = f * ((1 + g) * cos q - 1) + k * f * (f ^ 2 / 4 + y ^ 2) := by
  subst eNx
  ring

/-- The mismatch along the common edge of a left and a right field is f(1 + g) sin q, whatever the height y and the cubic coefficient k. -/
theorem tangential_mismatch_on_left_right_edge (y g q k f Tx : ℝ) (hf : 0 < f)
    (eTx : Tx = (1 + g) * sin q * (f / 2) + ((1 + g) * cos q - 1) * y + k * ((f / 2) ^ 2 + y ^ 2) * y - ((1 + g) * sin q * ((-f) / 2) + ((1 + g) * cos q - 1) * y + k * (((-f) / 2) ^ 2 + y ^ 2) * y)) :
    Tx = f * (1 + g) * sin q := by
  subst eTx
  ring

/-- With the linearised displacement, the mismatch along the common edge of a lower and an upper field, taken as lower minus upper, is −qf at every x. -/
theorem linearised_tangential_mismatch_on_lower_upper_edge (x g q k f : ℝ) (hf : 0 < f) :
    g * x - q * (f / 2) + k * (x ^ 2 + (f / 2) ^ 2) * x - (g * x - q * ((-f) / 2) + k * (x ^ 2 + ((-f) / 2) ^ 2) * x) = (-q) * f := by
  ring

/-- With the linearised displacement, the mismatch normal to the common edge of a lower and an upper field, taken as lower minus upper, is gf + kf(f²/4 + x²). -/
theorem linearised_normal_mismatch_on_lower_upper_edge (x g q k f : ℝ) (hf : 0 < f) :
    q * x + g * (f / 2) + k * (x ^ 2 + (f / 2) ^ 2) * (f / 2) - (q * x + g * ((-f) / 2) + k * (x ^ 2 + ((-f) / 2) ^ 2) * ((-f) / 2)) = g * f + k * f * (f ^ 2 / 4 + x ^ 2) := by
  ring

/-- With the linearised displacement, the squared magnitude of the mismatch between diagonally adjacent fields at their common corner is 2f²((g + kf²/2)² + q²). -/
theorem linearised_diagonal_mismatch_sq_at_corner (g q k f dgx dgy : ℝ) (hf : 0 < f)
    (edgx : dgx = g * (f / 2) - q * (f / 2) + k * ((f / 2) ^ 2 + (f / 2) ^ 2) * (f / 2) - (g * ((-f) / 2) - q * ((-f) / 2) + k * (((-f) / 2) ^ 2 + ((-f) / 2) ^ 2) * ((-f) / 2)))
    (edgy : dgy = q * (f / 2) + g * (f / 2) + k * ((f / 2) ^ 2 + (f / 2) ^ 2) * (f / 2) - (q * ((-f) / 2) + g * ((-f) / 2) + k * (((-f) / 2) ^ 2 + ((-f) / 2) ^ 2) * ((-f) / 2))) :
    dgx ^ 2 + dgy ^ 2 = 2 * f ^ 2 * ((g + k * f ^ 2 / 2) ^ 2 + q ^ 2) := by
  subst edgy edgx
  ring

end StitchingMismatchBetweenElectronBeamWriting
